import Mathlib

/-!
# Infiltration of a polymer film by a finite precursor dose

A precursor vapour in a closed reactor dissolves in a polymer film, diffuses inward and binds irreversibly behind a sharp front. The gas is ideal, its solubility in the film is linear, the diffusion coefficient D is constant, and the dissolved mobile molecules are dilute.

The front depth is X, and Xₘ is the depth at which the whole dose would be bound. The symbol u is X/Xₘ, and y is x/Xₘ, where x is the distance from the film surface; thus y/u = x/X.

To leading order, the front reaches u at the scaled time −u − log(1 − u), which is the time t multiplied by D·S·p₀/(N·Xₘ²). Here S is the solubility, p₀ the initial pressure and N the number of binding sites per volume. Behind the front, the mobile concentration divided by S·p₀ is (1 − u)(1 − y/u).
-/

open Real

namespace InfiltrationOfAPolymerFilmBy

/-- The derivative of the scaled time −u − log(1 − u) with respect to the scaled front depth u is u/(1 − u). -/
theorem deriv_scaled_time_wrt_front_depth (u : ℝ) (hu : 0 < u) (hne : 1 - u ≠ 0) :
    deriv (fun u ↦ (-u) - log (1 - u)) u = u / (1 - u) := by
  have hder : HasDerivAt (fun u ↦ (-u) - log (1 - u)) _ u :=
    (hasDerivAt_id' _).fun_neg.fun_sub (((hasDerivAt_id' _).const_sub 1).log hne)
  rw [hder.deriv]
  field_simp
  ring

/-- At a fixed position y, the derivative of the scaled mobile concentration (1 − u)(1 − y/u) with respect to the scaled front depth u, multiplied by u, equals y/u − u. -/
theorem front_depth_mul_deriv_concentration_at_fixed_position (u y : ℝ) (hu : 0 < u) (hy : 0 < y) :
    u * deriv (fun u ↦ (1 - u) * (1 - y / u)) u = y / u - u := by
  have hder : HasDerivAt (fun u ↦ (1 - u) * (1 - y / u)) _ u :=
    ((hasDerivAt_id' _).const_sub 1).fun_mul (((hasDerivAt_const _ y).fun_div (hasDerivAt_id' _) (by positivity)).const_sub 1)
  rw [hder.deriv]
  field_simp
  ring

end InfiltrationOfAPolymerFilmBy
